import Mathlib

/-!
# Elastic driving term for the corrugation of a tensile film

A coherent film and its substrate form one isotropic, linear elastic solid with Young's modulus Y and Poisson ratio nu. The film carries an equal biaxial tensile misfit strain f, so its stress is sig = Y·f/(1 − nu). Y, nu, f and sig are taken positive.

A shallow corrugation along x of the traction-free surface adds a stress d to σxx. It adds no strain along y, so σyy gains nu·d. The elastic energy density at the surface is taken as (σxx² + σyy² − 2·nu·σxx·σyy)/(2Y), with σxx = sig + d and σyy = sig + nu·d.

Under surface diffusion, a corrugation of wavenumber k has the growth rate M(Uk³ − γk⁴), where M is the mobility, γ the surface energy per area and U = 2(1 − nu²)·sig²/Y the elastic driving coefficient. The theorems are two steps in deriving this law.
-/

open Real

namespace ElasticDrivingTermForTheCorrugation

/-- With σxx = sig + d and σyy = sig + nu·d, the derivative of the elastic energy density with respect to the added stress d, at d = 0, is sig·(1 − nu²)/Y. -/
theorem energy_density_derivative_wrt_added_stress (sig Y nu : ℝ) (hsig : 0 < sig) (hY : 0 < Y) (hnu : 0 < nu) :
    deriv (fun d ↦ ((sig + d) ^ 2 + (sig + nu * d) ^ 2 - 2 * nu * (sig + d) * (sig + nu * d)) / (2 * Y)) 0 = sig * (1 - nu ^ 2) / Y := by
  have hder : HasDerivAt (fun d ↦ ((sig + d) ^ 2 + (sig + nu * d) ^ 2 - 2 * nu * (sig + d) * (sig + nu * d)) / (2 * Y)) _ 0 :=
    (((((hasDerivAt_id' _).const_add sig).fun_pow 2).fun_add ((((hasDerivAt_id' _).const_mul nu).const_add sig).fun_pow 2)).fun_sub ((((hasDerivAt_id' _).const_add sig).const_mul (2 * nu)).fun_mul (((hasDerivAt_id' _).const_mul nu).const_add sig))).div_const (2 * Y)
  rw [hder.deriv]
  ring

/-- For nu ≠ 1, inserting the film stress sig = Y·f/(1 − nu) into the driving coefficient 2(1 − nu²)·sig²/Y gives 2Y·f²·(1 + nu)/(1 − nu). -/
theorem driving_coefficient_in_terms_of_misfit_strain (Y nu f : ℝ) (hY : 0 < Y) (hnu : 0 < nu) (hf : 0 < f) (hne : 1 - nu ≠ 0) :
    2 * (1 - nu ^ 2) * (Y * f / (1 - nu)) ^ 2 / Y = 2 * Y * f ^ 2 * (1 + nu) / (1 - nu) := by
  field_simp
  ring

end ElasticDrivingTermForTheCorrugation
